import Mathlib

/-!
# Bitline signal of a DRAM cell with a voltage-dependent capacitance

A DRAM cell is read by sharing its charge with a floating bitline of constant capacitance C_b, initially at zero volts; voltages are measured from the cell plate. The cell starts at u₀ ≠ 0. At voltage u it has differential capacitance C0s·(1−bu²), with b > 0 and bu² < 1, and stores Q(u) = C0s·(u−bu³/3), so C0s is its zero-voltage capacitance. The nonlinearity parameter is x = bu₀². The transfer ratio is L = C0s/(C0s+C_b), so C_b = C0s·(1−L)/L. The final common voltage, the signal, is v = L·u₀·y, so y is the signal relative to that of a linear cell (b = 0). Charge conservation, Q(u₀) = Q(v) + C_b·v, becomes the cubic y = 1 − x/3 + xL³y³/3, whose residual F(y) is its left side minus its right side. A constant capacitance C would give the signal u₀·C/(C+C_b).
-/

open Real

namespace BitlineSignalOfADramCell

/-- At y = 1 − x/3, the residual of the charge balance equals −xL³(1 − x/3)³/3. -/
theorem charge_balance_residual_at_one_sub_x_div_three (x L : ℝ) (hx : 0 < x) (hL : 0 < L) :
    1 - x / 3 - 1 + x / 3 - x * L ^ 3 * (1 - x / 3) ^ 3 / 3 = (-x) * L ^ 3 * (1 - x / 3) ^ 3 / 3 := by
  ring

/-- At y = 1, the value for the linear cell, the residual of the charge balance equals x(1 − L³)/3. -/
theorem charge_balance_residual_at_one (x L : ℝ) (hx : 0 < x) (hL : 0 < L) :
    1 - 1 + x / 3 - x * L ^ 3 * 1 ^ 3 / 3 = x * (1 - L ^ 3) / 3 := by
  ring

/-- The first-order relative signal 1 − x(1 − L³)/3 minus the right side of the charge-balance cubic equals xL³(1 − y³)/3. -/
theorem first_order_signal_sub_cubic_right_side (y x L : ℝ) (hy : 0 < y) (hx : 0 < x) (hL : 0 < L) :
    1 - x * (1 - L ^ 3) / 3 - (1 - x / 3 + x * L ^ 3 * y ^ 3 / 3) = x * L ^ 3 * (1 - y ^ 3) / 3 := by
  ring

/-- A constant capacitance equal to the initial differential capacitance C0s·(1 − x) gives (1 − x)/(1 − Lx) times the signal of the linear cell, provided the denominators are nonzero. -/
theorem relative_signal_from_differential_capacitance (C0s x L : ℝ) (hC0s : 0 < C0s) (hx : 0 < x) (hL : 0 < L)
    (hne : C0s * (1 - x) + C0s * (1 - L) / L ≠ 0) (hne1 : 1 - L * x ≠ 0) :
    C0s * (1 - x) / (C0s * (1 - x) + C0s * (1 - L) / L) / L = (1 - x) / (1 - L * x) := by
  field_simp
  ring

/-- A constant capacitance equal to the initial secant capacitance Q(u₀)/u₀ = C0s·(1 − x/3) gives (1 − x/3)/(1 − Lx/3) times the signal of the linear cell, provided the denominators are nonzero. -/
theorem relative_signal_from_secant_capacitance (C0s x L : ℝ) (hC0s : 0 < C0s) (hx : 0 < x) (hL : 0 < L)
    (hne : C0s * (1 - x / 3) + C0s * (1 - L) / L ≠ 0) (hne1 : 1 - L * x / 3 ≠ 0) :
    C0s * (1 - x / 3) / (C0s * (1 - x / 3) + C0s * (1 - L) / L) / L = (1 - x / 3) / (1 - L * x / 3) := by
  field_simp
  ring

/-- At fixed L, the differential-capacitance estimate (1 − x)/(1 − Lx) of the relative signal has derivative −(1 − L) with respect to x at x = 0. -/
theorem differential_estimate_slope_at_zero_nonlinearity (L : ℝ) (hL : 0 < L) (hne : 1 - L * 0 ≠ 0) :
    deriv (fun x ↦ (1 - x) / (1 - L * x)) 0 = -(1 - L) := by
  have hder : HasDerivAt (fun x ↦ (1 - x) / (1 - L * x)) _ 0 :=
    ((hasDerivAt_id' _).const_sub 1).fun_div (((hasDerivAt_id' _).const_mul L).const_sub 1) (by positivity)
  rw [hder.deriv]
  ring

/-- The factor 1 − L³ in the first-order fractional signal loss x(1 − L³)/3 equals (1 − L)(1 + L + L²). -/
theorem first_order_loss_factorization (L : ℝ) (hL : 0 < L) :
    (1 - L) * (1 + L + L ^ 2) = 1 - L ^ 3 := by
  ring

end BitlineSignalOfADramCell
